import Mathlib

/-!
# Error propagation for the forward range and mid-range weight from four line widths

In electron-beam writing, four line widths determine the forward range α and mid-range weight ν. The premises are lines much wider than α, locally uniform dose and densities, and edge shifts small compared with α. Widths y1, y2 are measured with doses multiplied by 1/(1−s), 1/(1+s), at equal mid- and long-range density ρ; g = s(1+2Tρ), with T the combined mid- and long-range weight. Widths y3, y4 are measured at the corrected dose, with the mid-range density respectively above and below the long-range density by k. The first-order estimates, taken as given, are fa = (y1−y2)/(2√π g) for α, fn = g(y3−y4)/(2k(y1−y2)) for ν, and K = (y3−y4)/(2k) for the width error per unit density difference. The widths have independent standard errors σ; g and k are exact. Multiplied by σ², the derivative sums below give first-order variances and a covariance.
-/

open Real

namespace ErrorPropagationForTheForwardRange

/-- The squares of the partial derivatives of the forward range estimate fa with respect to the dose-test widths y1 and y2 add up to 2·fa²/(y1 − y2)². -/
theorem forward_range_sum_of_squared_sensitivities (y1 y2 g fa : ℝ) (hy1 : 0 < y1) (hy2 : 0 < y2) (hg : 0 < g) (hne : (y1 - y2) ^ 2 ≠ 0)
    (efa : fa = (y1 - y2) / (2 * √π * g)) :
    (deriv (fun y1 ↦ (y1 - y2) / (2 * √π * g)) y1) ^ 2 + (deriv (fun y2 ↦ (y1 - y2) / (2 * √π * g)) y2) ^ 2 = 2 * fa ^ 2 / (y1 - y2) ^ 2 := by
  subst efa
  have hder1 : HasDerivAt (fun y1 ↦ (y1 - y2) / (2 * √π * g)) _ y1 :=
    ((hasDerivAt_id' _).sub_const y2).div_const (2 * √π * g)
  have hder2 : HasDerivAt (fun y2 ↦ (y1 - y2) / (2 * √π * g)) _ y2 :=
    ((hasDerivAt_id' _).const_sub y1).div_const (2 * √π * g)
  rw [hder1.deriv, hder2.deriv]
  grind

/-- The products of the partial derivatives of the forward range estimate fa and the mid-range weight estimate fn, summed over the dose-test widths y1 and y2, equal −2·fa·fn/(y1 − y2)². -/
theorem forward_range_mid_range_weight_sum_of_sensitivity_products (y1 y2 y3 y4 g k fa fn : ℝ) (hy1 : 0 < y1) (hy2 : 0 < y2) (hy3 : 0 < y3) (hy4 : 0 < y4)
    (hg : 0 < g) (hk : 0 < k) (hne : 2 * k * (y1 - y2) ≠ 0) (hne1 : (y1 - y2) ^ 2 ≠ 0)
    (efa : fa = (y1 - y2) / (2 * √π * g)) (efn : fn = g * (y3 - y4) / (2 * k * (y1 - y2))) :
    deriv (fun y1 ↦ (y1 - y2) / (2 * √π * g)) y1 * deriv (fun y1 ↦ g * (y3 - y4) / (2 * k * (y1 - y2))) y1 + deriv (fun y2 ↦ (y1 - y2) / (2 * √π * g)) y2 * deriv (fun y2 ↦ g * (y3 - y4) / (2 * k * (y1 - y2))) y2 = (-2) * fa * fn / (y1 - y2) ^ 2 := by
  subst efn efa
  have hder1 : HasDerivAt (fun y1 ↦ (y1 - y2) / (2 * √π * g)) _ y1 :=
    ((hasDerivAt_id' _).sub_const y2).div_const (2 * √π * g)
  have hder2 : HasDerivAt (fun y1 ↦ g * (y3 - y4) / (2 * k * (y1 - y2))) _ y1 :=
    (hasDerivAt_const _ (g * (y3 - y4))).fun_div (((hasDerivAt_id' _).sub_const y2).const_mul (2 * k)) hne
  have hder3 : HasDerivAt (fun y2 ↦ (y1 - y2) / (2 * √π * g)) _ y2 :=
    ((hasDerivAt_id' _).const_sub y1).div_const (2 * √π * g)
  have hder4 : HasDerivAt (fun y2 ↦ g * (y3 - y4) / (2 * k * (y1 - y2))) _ y2 :=
    (hasDerivAt_const _ (g * (y3 - y4))).fun_div (((hasDerivAt_id' _).const_sub y1).const_mul (2 * k)) hne
  rw [hder1.deriv, hder2.deriv, hder3.deriv, hder4.deriv]
  field_simp
  ring

/-- The squares of the partial derivatives of K = (y3 − y4)/(2k), the width error per unit density difference, with respect to the density-test widths y3 and y4 add up to 1/(2k²). -/
theorem width_error_per_density_sum_of_squared_sensitivities (y3 y4 k : ℝ) (hy3 : 0 < y3) (hy4 : 0 < y4) (hk : 0 < k) :
    (deriv (fun y3 ↦ (y3 - y4) / (2 * k)) y3) ^ 2 + (deriv (fun y4 ↦ (y3 - y4) / (2 * k)) y4) ^ 2 = 1 / (2 * k ^ 2) := by
  have hder1 : HasDerivAt (fun y3 ↦ (y3 - y4) / (2 * k)) _ y3 :=
    ((hasDerivAt_id' _).sub_const y4).div_const (2 * k)
  have hder2 : HasDerivAt (fun y4 ↦ (y3 - y4) / (2 * k)) _ y4 :=
    ((hasDerivAt_id' _).const_sub y3).div_const (2 * k)
  rw [hder1.deriv, hder2.deriv]
  ring

end ErrorPropagationForTheForwardRange
